import Mathlib

/-!
# Disorder in an ion-irradiated crystal: creation and removal of damage

A crystal layer is irradiated with ions that arrive one after another at random, uniformly distributed points. Each region of the layer is either perfect or damaged, and an ion can damage a perfect region or restore a damaged one. The cross-sections for these two changes are areas: d for creation and a for removal of damage. Both are constant, independent of fluence, ion flux and neighbouring regions.

The fluence x is the number of ions per area. The expected fraction of damaged regions is g before the irradiation and f at fluence x. The fraction fs = d/(d + a) is the stationary value. The disorder follows the exponential law f = fs + (g − fs)·exp(−(d + a)·x).
-/

open Real

namespace DisorderInAnIonIrradiatedCrystal

/-- At zero fluence, the exponential law gives the initial damaged fraction g. -/
theorem disorder_at_zero_fluence (a d g : ℝ) (ha : 0 < a) (hd : 0 < d) (hg : 0 < g) :
    d / (d + a) + (g - d / (d + a)) * exp ((-(d + a)) * 0) = g := by
  norm_num

/-- The derivative of the exponential law with respect to fluence equals the creation term d·(1 − f) minus the removal term a·f. -/
theorem deriv_disorder_eq_creation_sub_removal (a d g x fs f : ℝ) (ha : 0 < a) (hd : 0 < d) (hg : 0 < g) (hx : 0 < x)
    (efs : fs = d / (d + a)) (ef : f = fs + (g - fs) * exp ((-(d + a)) * x)) :
    deriv (fun x ↦ d / (d + a) + (g - d / (d + a)) * exp ((-(d + a)) * x)) x = d * (1 - f) - a * f := by
  subst ef efs
  have hder : HasDerivAt (fun x ↦ d / (d + a) + (g - d / (d + a)) * exp ((-(d + a)) * x)) _ x :=
    (((hasDerivAt_id' _).const_mul (-(d + a))).exp.const_mul (g - d / (d + a))).const_add (d / (d + a))
  rw [hder.deriv]
  field_simp
  ring

/-- At the damaged fraction fs = d/(d + a), the creation term minus the removal term is zero. -/
theorem creation_sub_removal_eq_zero_at_stationary_fraction (a d fs : ℝ) (ha : 0 < a) (hd : 0 < d) (efs : fs = d / (d + a)) :
    d * (1 - fs) - a * fs = 0 := by
  subst efs
  field_simp
  ring

end DisorderInAnIonIrradiatedCrystal
